import Mathlib

/-!
# Two algebraic identities for the coefficients of the always stable predictor–corrector

The induced dipoles of a polarisable system are predicted from their k previous values (k ≥ 2) and then corrected once. The value m steps back has the coefficient Bₘ = (−1)^(m+1)·m·uₘ/C, where uₘ = binom(2k, k−m) and C = binom(2k−2, k−1). With vₘ = (k+m)uₘ, the ratio of neighbouring binomial coefficients gives vₘ₊₁ = (k−m)uₘ. The sums ΣBₘ and Σm²Bₘ over m = 1, …, k are evaluated by telescoping alternating sums of combinations of vₘ and vₘ₊₁. The theorems are the polynomial identities for these combinations, with the common factor uₘ divided out. In them, K stands for the number k of stored values and m for the number of steps back; both are taken as positive real numbers. Thus K + m represents vₘ/uₘ, and K − m represents vₘ₊₁/uₘ.
-/

open Real

namespace TwoAlgebraicIdentitiesForTheCoefficients

/-- The factors K + m and K − m, weighted by 2m − 1 and 2m + 1 respectively, add up to 2(2K − 1)m. -/
theorem linear_weighted_combination_eq_multiple_of_index (K m : ℝ) (hK : 0 < K) (hm : 0 < m) :
    (2 * m - 1) * (K + m) + (2 * m + 1) * (K - m) = 2 * (2 * K - 1) * m := by
  ring

/-- The factors K + m and K − m, weighted by (2m − 1)³ and (2m + 1)³ respectively, add up to 8(2K − 3)m³ + 2(6K − 1)m. -/
theorem cubic_weighted_combination_eq_cubic_plus_linear_term (K m : ℝ) (hK : 0 < K) (hm : 0 < m) :
    (2 * m - 1) ^ 3 * (K + m) + (2 * m + 1) ^ 3 * (K - m) = 8 * (2 * K - 3) * m ^ 3 + 2 * (6 * K - 1) * m := by
  ring

end TwoAlgebraicIdentitiesForTheCoefficients
